import Mathlib

/-!
# Cold pressure of a liquid metal in the ion-sphere model

Classical point ions (charge number Z, density n) in degenerate electrons with Thomas–Fermi screening interact through φ = Z²e²exp(−κr)/r, where e² is the squared elementary charge over 4πε₀. With ion-sphere radius a = (3/4πn)^(1/3) and Ec = Z²e²/a, set lam = κa and x = r/a. Wf is the factor by which a uniformly charged ball of radius a multiplies φ outside itself. The model's premise is that the excess pair free energy per ion equals its lower bound Ec·yy.

Pressures are in units of n·Ec: p0 comes from the structure-independent volume energy, pvir is the pair virial, pden comes from the density dependence of φ, and pcold is the total pressure minus the ideal ionic part n·k_B·T. Their closed forms are taken as hypotheses. The ratio c = (cosh lam − lam·sinh lam)/(lam·cosh lam − sinh lam) enters through yy = lam·(1 + c)/2.
-/

open Real

namespace ColdPressureOfALiquidMetal

/-- With their ion-sphere expressions, the volume pressure p0, the pair virial pvir and the density-dependence term pden add up to the cold pressure pcold = 4/(5·lam²) − lam/12 + yy/6 + 3/(4·lam²·Wf²). -/
theorem volume_virial_and_density_terms_sum_to_cold_pressure (lam p0 Wf yy pcold pden pvir : ℝ) (hlam : 0 < lam) (hne : 2 * lam ^ 2 * Wf ≠ 0)
    (hne1 : 4 * lam ^ 2 * Wf ^ 2 ≠ 0) (hne2 : 2 * lam ^ 2 * Wf ^ 2 ≠ 0)
    (ep0 : p0 = 4 / (5 * lam ^ 2) - lam / 12)
    (eWf : Wf = 3 * (lam * cosh lam - sinh lam) / lam ^ 3)
    (eyy : yy = 3 * (1 + lam) * exp (-lam) / (2 * lam ^ 2 * Wf))
    (epcold : pcold = 4 / (5 * lam ^ 2) - lam / 12 + yy / 6 + 3 / (4 * lam ^ 2 * Wf ^ 2))
    (epden : pden = yy / 6 - 3 / (4 * lam ^ 2 * Wf ^ 2))
    (epvir : pvir = 3 / (2 * lam ^ 2 * Wf ^ 2)) :
    p0 + pvir + pden = pcold := by
  subst epvir epden epcold eyy eWf ep0
  grind

/-- For lam > 0 and c = (cosh lam − lam·sinh lam)/(lam·cosh lam − sinh lam) with nonzero denominator, the function (cosh(lam·x) + c·sinh(lam·x))/x has zero derivative with respect to x at the ion-sphere radius x = 1. -/
theorem radial_function_has_zero_slope_at_ion_sphere_radius (lam : ℝ) (hlam : 0 < lam) (hne : lam * cosh lam - sinh lam ≠ 0) :
    deriv (fun x ↦ (cosh (lam * x) + (cosh lam - lam * sinh lam) / (lam * cosh lam - sinh lam) * sinh (lam * x)) / x) 1 + 1 = 1 := by
  have hder : HasDerivAt (fun x ↦ (cosh (lam * x) + (cosh lam - lam * sinh lam) / (lam * cosh lam - sinh lam) * sinh (lam * x)) / x) _ 1 :=
    (((hasDerivAt_id' _).const_mul lam).cosh.fun_add (((hasDerivAt_id' _).const_mul lam).sinh.const_mul ((cosh lam - lam * sinh lam) / (lam * cosh lam - sinh lam)))).fun_div (hasDerivAt_id' _) (by positivity)
  rw [hder.deriv]
  field_simp
  ring

end ColdPressureOfALiquidMetal
